import Mathlib

/-!
# Electron–phonon line width and population decay after a pump pulse

Electrons with a constant density of states N₀ per site and spin emit and absorb local phonons of energy W, treated to lowest order with slowly varying populations. Widths are in units of γ = 2πg²N₀ (g: coupling energy), rates in units of γ/ħ.

Energy E is measured from the chemical potential. Occupations at E, E+W, E−W are fe, fp, fm; f0, p0, m0 for a reference distribution; q, qp, qm in equilibrium at temperature T. Cf and C0 are the rates of change of fe and f0. The phonon occupation is n, or nw in equilibrium; y = E/k_BT, w = W/k_BT.

The last theorem concerns weak pumping at T → 0 and two levels W apart, the lower more than W above the chemical potential, the upper not refilled. Their initial excess populations are a (upper) and b (lower); t is time in units of ħ/γ.
-/

open Real

namespace ElectronPhononLineWidthAndPopulation

/-- The phonon weights for scattering out of and into a state at energy E add up to 2n + 1 + fp − fm, the line width in units of γ. -/
theorem out_and_in_scattering_sum_to_line_width (n fp fm : ℝ) :
    (n + 1) * (1 - fm) + n * (1 - fp) + (n + 1) * fp + n * fm = 2 * n + 1 + fp - fm := by
  ring

/-- For Fermi-distributed electrons and Bose-distributed phonons at the same temperature, the loss from a state above the chemical potential equals the gain. -/
theorem equilibrium_phonon_loss_equals_gain (y w nw q qm qp : ℝ) (hy : 0 < y) (hw : 0 < w) (hne : exp w - 1 ≠ 0)
    (enw : nw = 1 / (exp w - 1)) (eq : q = 1 / (exp y + 1))
    (eqm : qm = 1 / (exp (y - w) + 1)) (eqp : qp = 1 / (exp (y + w) + 1)) :
    q * ((nw + 1) * (1 - qm) + nw * (1 - qp)) = (1 - q) * ((nw + 1) * qp + nw * qm) := by
  subst eqp eqm eq enw
  simp only [Real.exp_add, Real.exp_sub, Real.exp_neg]
  field_simp
  ring

/-- The rates of change for two electron distributions at the same phonon occupation differ by a decay term, the line width times the excess at E, and refilling terms. The refilling terms are the excesses at E + W and E − W with the weights n + 1 − f0 and n + f0. -/
theorem excess_population_rate_eq_decay_plus_refilling (n fe fp fm f0 p0 m0 C0 Cf : ℝ)
    (eC0 : C0 = (1 - f0) * ((n + 1) * p0 + n * m0) - f0 * ((n + 1) * (1 - m0) + n * (1 - p0)))
    (eCf : Cf = (1 - fe) * ((n + 1) * fp + n * fm) - fe * ((n + 1) * (1 - fm) + n * (1 - fp))) :
    Cf - C0 = (-(2 * n + 1 + fp - fm)) * (fe - f0) + (n + 1 - f0) * (fp - p0) + (n + f0) * (fm - m0) := by
  subst eCf eC0
  ring

/-- The lower-level excess (b + a·t)·e^(−t) changes at a rate equal to its own decay term plus refilling by the upper-level excess a·e^(−t). -/
theorem lower_level_excess_rate_equation (t a b : ℝ) (ht : 0 < t) (ha : 0 < a) (hb : 0 < b) :
    deriv (fun t ↦ (b + a * t) * exp (-t)) t = (-(b + a * t)) * exp (-t) + a * exp (-t) := by
  have hder : HasDerivAt (fun t ↦ (b + a * t) * exp (-t)) _ t :=
    (((hasDerivAt_id' _).const_mul a).const_add b).fun_mul (hasDerivAt_id' _).fun_neg.exp
  rw [hder.deriv]
  ring

end ElectronPhononLineWidthAndPopulation
